import Mathlib

/-!
# Critical filler radius and conductivity gain of a particle-filled resin

Dilute, randomly placed spheres of radius b and thermal conductivity kP occupy a volume fraction f of a resin of conductivity kM. A unit area of interface has thermal resistance rK. Conduction is steady and obeys Fourier's law; both phases are isotropic.

The ratio Ss = kM/kP + kM·rK/b compares a particle's thermal resistance (interior plus interface) with that of the resin it displaces. The dipole coefficient of the temperature field around a sphere is Bs = (1−Ss)/(1+2·Ss). To first order in f, the relative conductivity gain over unfilled resin is gs = 3·f·Bs. These formulas are taken as given.

Ds abbreviates (1−Ss)(1+2·Ss). Two values of the resistance ratio are called z and z2, and Bz is the dipole coefficient at z. For kP > kM, the critical radius is rK·kM·kP/(kP−kM).
-/

open Real

namespace CriticalFillerRadiusAndConductivityGain

/-- The resistance ratio kM/kP + kM·rK/b equals 1 when b is replaced by rK·kM·kP/(kP − kM), which for kP > kM is the critical radius. -/
theorem resistance_ratio_eq_one_at_critical_radius (kM kP rK : ℝ) (hkM : 0 < kM) (hkP : 0 < kP) (hrK : 0 < rK)
    (hne : rK * kM * kP / (kP - kM) ≠ 0) (hne1 : kP - kM ≠ 0) :
    kM / kP + kM * rK / (rK * kM * kP / (kP - kM)) = 1 := by
  field_simp
  ring

/-- For kP ≠ kM, the expression rK·kM·kP/(kP − kM) for the critical radius equals rK·kM/(1 − kM/kP). -/
theorem critical_radius_in_terms_of_conductivity_ratio (kM kP rK : ℝ) (hkM : 0 < kM) (hkP : 0 < kP) (hrK : 0 < rK) (hne : kP - kM ≠ 0)
    (hne1 : 1 - kM / kP ≠ 0) :
    rK * kM * kP / (kP - kM) = rK * kM / (1 - kM / kP) := by
  field_simp

/-- When the resistance ratio goes from z to z2, both positive, the dipole coefficient changes by −3(z2 − z)/[(1 + 2z)(1 + 2·z2)]. -/
theorem dipole_coefficient_difference (z z2 Bz : ℝ) (hz : 0 < z) (hz2 : 0 < z2) (eBz : Bz = (1 - z) / (1 + 2 * z)) :
    (1 - z2) / (1 + 2 * z2) - Bz = (-3) * (z2 - z) / ((1 + 2 * z) * (1 + 2 * z2)) := by
  subst eBz
  field_simp
  ring

/-- Where the gain is nonzero, its relative sensitivity to the sphere radius, (b/gs)·∂gs/∂b, equals 3·(kM·rK/b)/Ds. -/
theorem gain_sensitivity_to_radius (b kM kP rK f Ss Ds Bs gs : ℝ) (hb : 0 < b) (hkM : 0 < kM) (hkP : 0 < kP) (hrK : 0 < rK)
    (hf : 0 < f) (hne : gs ≠ 0) (hne1 : Ds ≠ 0) (eSs : Ss = kM / kP + kM * rK / b)
    (eDs : Ds = (1 - Ss) * (1 + 2 * Ss)) (eBs : Bs = (1 - Ss) / (1 + 2 * Ss))
    (egs : gs = 3 * f * Bs) :
    b * deriv (fun b ↦ 3 * f * ((1 - (kM / kP + kM * rK / b)) / (1 + 2 * (kM / kP + kM * rK / b)))) b / gs = 3 * (kM * rK / b) / Ds := by
  subst egs eBs eDs eSs
  have hder : HasDerivAt (fun b ↦ 3 * f * ((1 - (kM / kP + kM * rK / b)) / (1 + 2 * (kM / kP + kM * rK / b)))) _ b :=
    (((((hasDerivAt_const _ (kM * rK)).fun_div (hasDerivAt_id' _) (by positivity)).const_add (kM / kP)).const_sub 1).fun_div (((((hasDerivAt_const _ (kM * rK)).fun_div (hasDerivAt_id' _) (by positivity)).const_add (kM / kP)).const_mul 2).const_add 1) (by positivity)).const_mul (3 * f)
  rw [hder.deriv]
  field_simp
  ring

/-- Where the gain is nonzero, its relative sensitivity to the interface resistance, (rK/gs)·∂gs/∂rK, equals −3·(kM·rK/b)/Ds. -/
theorem gain_sensitivity_to_interface_resistance (b kM kP rK f Ss Ds Bs gs : ℝ) (hb : 0 < b) (hkM : 0 < kM) (hkP : 0 < kP) (hrK : 0 < rK)
    (hf : 0 < f) (hne : gs ≠ 0) (hne1 : Ds ≠ 0) (eSs : Ss = kM / kP + kM * rK / b)
    (eDs : Ds = (1 - Ss) * (1 + 2 * Ss)) (eBs : Bs = (1 - Ss) / (1 + 2 * Ss))
    (egs : gs = 3 * f * Bs) :
    rK * deriv (fun rK ↦ 3 * f * ((1 - (kM / kP + kM * rK / b)) / (1 + 2 * (kM / kP + kM * rK / b)))) rK / gs = (-3) * (kM * rK / b) / Ds := by
  subst egs eBs eDs eSs
  have hder : HasDerivAt (fun rK ↦ 3 * f * ((1 - (kM / kP + kM * rK / b)) / (1 + 2 * (kM / kP + kM * rK / b)))) _ rK :=
    ((((((hasDerivAt_id' _).const_mul kM).div_const b).const_add (kM / kP)).const_sub 1).fun_div ((((((hasDerivAt_id' _).const_mul kM).div_const b).const_add (kM / kP)).const_mul 2).const_add 1) (by positivity)).const_mul (3 * f)
  rw [hder.deriv]
  field_simp
  ring

/-- Where the gain is nonzero, its relative sensitivity to the particle conductivity, (kP/gs)·∂gs/∂kP, equals 3·(kM/kP)/Ds. -/
theorem gain_sensitivity_to_particle_conductivity (b kM kP rK f Ss Ds Bs gs : ℝ) (hb : 0 < b) (hkM : 0 < kM) (hkP : 0 < kP) (hrK : 0 < rK)
    (hf : 0 < f) (hne : gs ≠ 0) (hne1 : Ds ≠ 0) (eSs : Ss = kM / kP + kM * rK / b)
    (eDs : Ds = (1 - Ss) * (1 + 2 * Ss)) (eBs : Bs = (1 - Ss) / (1 + 2 * Ss))
    (egs : gs = 3 * f * Bs) :
    kP * deriv (fun kP ↦ 3 * f * ((1 - (kM / kP + kM * rK / b)) / (1 + 2 * (kM / kP + kM * rK / b)))) kP / gs = 3 * (kM / kP) / Ds := by
  subst egs eBs eDs eSs
  have hder : HasDerivAt (fun kP ↦ 3 * f * ((1 - (kM / kP + kM * rK / b)) / (1 + 2 * (kM / kP + kM * rK / b)))) _ kP :=
    (((((hasDerivAt_const _ kM).fun_div (hasDerivAt_id' _) (by positivity)).add_const (kM * rK / b)).const_sub 1).fun_div (((((hasDerivAt_const _ kM).fun_div (hasDerivAt_id' _) (by positivity)).add_const (kM * rK / b)).const_mul 2).const_add 1) (by positivity)).const_mul (3 * f)
  rw [hder.deriv]
  field_simp
  ring

end CriticalFillerRadiusAndConductivityGain
